import Mathlib

/-!
# Electron–phonon heat flow in a cold metal: steps toward the fifth-power law

Free electrons at temperature Tₑ in a clean, cold metal heat longitudinal phonons through weak deformation-potential coupling (golden rule, degenerate limit). The phonons relax toward a bath at Tₚ.

Symbols: qq is the phonon wave number, kk the electron wave number, mm the electron mass, hb = ħ, kb Boltzmann's constant, vv the sound speed, rr the mass density, dd the deformation constant, vo the volume. The phonon energy is E = hb·vv·qq.

In screening: z is the dilation, gg = e²/ε₀, n1 the electron density, n2 the Fermi-level density of states per volume (both spins).

In emission and absorption: y = (ε−μ)/(kb·Tₑ) for electron energy ε and chemical potential μ, w = E/(kb·Tₑ), n1 the mode's occupation.

In the steady state: gg is the mode's relaxation rate through electrons, ta its escape time, n1 and n2 the Bose occupations at Tₑ and Tₚ.
-/

open Real

namespace ElectronPhononHeatFlowInA

/-- For a dilation z, the electron potential energy U = (n1/n2)·z/(1 + qq²/(gg·n2)) satisfies Poisson's equation −qq²·U = gg·(−n1·z − δn) with the Thomas–Fermi density response δn = −n2·U. -/
theorem screened_potential_solves_poisson_equation (z qq gg n1 n2 : ℝ) (hz : 0 < z) (hqq : 0 < qq) (hgg : 0 < gg) (hn1 : 0 < n1)
    (hn2 : 0 < n2) :
    (-qq ^ 2) * (n1 / n2) * z / (1 + qq ^ 2 / (gg * n2)) = gg * ((-n1) * z + n1 * z / (1 + qq ^ 2 / (gg * n2))) := by
  field_simp
  ring

/-- With Fermi occupations f at ε and f′ at ε + E, the emission weight f′(1 − f)(n1 + 1) minus the absorption weight f(1 − f′)·n1 equals (f − f′)(Nₑ − n1). Here Nₑ = 1/(exp w − 1) is the Bose occupation at the electron temperature. -/
theorem emission_minus_absorption_weight_factorizes (y w n1 : ℝ) (hw : 0 < w) (hn1 : 0 < n1) (hne : exp w - 1 ≠ 0) :
    1 / (exp (y + w) + 1) * (1 - 1 / (exp y + 1)) * (n1 + 1) - 1 / (exp y + 1) * (1 - 1 / (exp (y + w) + 1)) * n1 = (1 / (exp y + 1) - 1 / (exp (y + w) + 1)) * (1 / (exp w - 1) - n1) := by
  simp only [Real.exp_add, Real.exp_sub, Real.exp_neg]
  field_simp
  ring

/-- With the value cos θ = (mm·vv/hb − qq/2)/kk for the angle between the electron and phonon wave vectors, the electron's gain in kinetic energy on absorbing the phonon equals the phonon energy hb·vv·qq. -/
theorem scattering_angle_conserves_energy (kk qq mm hb vv : ℝ) (hkk : 0 < kk) (hqq : 0 < qq) (hmm : 0 < mm) (hhb : 0 < hb)
    (hvv : 0 < vv) :
    hb ^ 2 * (2 * kk * qq * ((mm * vv / hb - qq / 2) / kk) + qq ^ 2) / (2 * mm) = hb * vv * qq := by
  field_simp
  ring

/-- The golden-rule product of 4π/hb, the squared matrix element and the degenerate-limit value of the sum over electron states equals dd²·mm²·qq/(2π·rr·hb³), which is linear in the phonon wave number and independent of the volume. -/
theorem mode_relaxation_rate_linear_in_wave_number (qq mm hb vv rr dd vo : ℝ) (hqq : 0 < qq) (hmm : 0 < mm) (hhb : 0 < hb) (hvv : 0 < vv)
    (hrr : 0 < rr) (hdd : 0 < dd) (hvo : 0 < vo) :
    4 * π / hb * (dd ^ 2 * qq ^ 2 * hb / (2 * rr * vo * vv * qq)) * (vo * mm ^ 2 * hb * vv * qq / (4 * π ^ 2 * hb ^ 4 * qq)) = dd ^ 2 * mm ^ 2 * qq / (2 * π * rr * hb ^ 3) := by
  field_simp

/-- At the occupation N = (n2 + gg·ta·n1)/(1 + gg·ta), the net rate gg·(n1 − N) at which electrons create phonons in a mode equals the net rate (N − n2)/ta at which they escape to the bath. -/
theorem steady_occupation_balances_creation_and_escape (gg ta n1 n2 : ℝ) (hgg : 0 < gg) (hta : 0 < ta) (hn1 : 0 < n1) (hn2 : 0 < n2) :
    gg * (n1 - (n2 + gg * ta * n1) / (1 + gg * ta)) = ((n2 + gg * ta * n1) / (1 + gg * ta) - n2) / ta := by
  field_simp
  ring

/-- At the steady occupation, the net rate of phonon creation in a mode equals gg·(n1 − n2)/(1 + gg·ta). -/
theorem net_phonon_creation_rate_in_steady_state (gg ta n1 n2 : ℝ) (hgg : 0 < gg) (hta : 0 < ta) (hn1 : 0 < n1) (hn2 : 0 < n2) :
    gg * (n1 - (n2 + gg * ta * n1) / (1 + gg * ta)) = gg * (n1 - n2) / (1 + gg * ta) := by
  field_simp
  ring

/-- The mode-density factor 1/(2π²), the phonon energy per wave number hb·vv and the relaxation rate per wave number multiply to dd²·mm²·vv/(4π³·rr·hb²), the prefactor of the wave-number integral for the heat flow per volume. -/
theorem prefactor_of_heat_flow_integral (mm hb vv rr dd : ℝ) (hmm : 0 < mm) (hhb : 0 < hb) (hvv : 0 < vv) (hrr : 0 < rr)
    (hdd : 0 < dd) :
    1 / (2 * π ^ 2) * hb * vv * dd ^ 2 * mm ^ 2 / (2 * π * rr * hb ^ 3) = dd ^ 2 * mm ^ 2 * vv / (4 * π ^ 3 * rr * hb ^ 2) := by
  field_simp
  ring

/-- The prefactor of the heat-flow integral, multiplied by the scaling factor (kb/(hb·vv))⁵ and by 24 = 4!, equals 6·dd²·mm²·kb⁵/(π³·rr·hb⁷·vv⁴). This is Σ/ζ(5), where Σ is the coefficient in the heat flow Σ·vo·(Tₑ⁵ − Tₚ⁵). -/
theorem fifth_power_coefficient_without_zeta_factor (mm hb vv rr dd kb : ℝ) (hmm : 0 < mm) (hhb : 0 < hb) (hvv : 0 < vv) (hrr : 0 < rr)
    (hdd : 0 < dd) (hkb : 0 < kb) :
    dd ^ 2 * mm ^ 2 * vv / (4 * π ^ 3 * rr * hb ^ 2) * (kb / (hb * vv)) ^ 5 * 24 = 6 * dd ^ 2 * mm ^ 2 * kb ^ 5 / (π ^ 3 * rr * hb ^ 7 * vv ^ 4) := by
  field_simp
  ring

end ElectronPhononHeatFlowInA
